import Mathlib

/-!
# Oxide stoichiometry from two microbalance mass steps, corrected for adsorbate

A metal film on a microbalance is etched in steady cycles: ozone converts n metal atoms to oxide MOₓ, then a diketone removes n whole oxide units. Amounts are per area. Initially there are Nm unoxidised atoms and r residual oxide units. The readings w0, w1, w2 are the masses before oxidation, after oxidation and after removal; the adsorbed mass is ad0 at w0 and w2, and ad1 at w1. MM, MO, ML are the masses of a metal atom, oxygen atom and ligand; dsg counts ligands stripped by ozone. With gain G = w1−w0 and net loss D = w0−w2, the apparent stoichiometry is ratio = (MM/MO)·G/D; dl is a shift of x. Two cycles with equal x have gains Ga and Gb, net losses Da and Da+Db, and adsorbate losses Aa and Ab (values of ad0−ad1).
-/

open Real

namespace OxideStoichiometryFromTwoMicrobalanceMass

/-- The mass gain on oxidation equals the oxygen taken up, n·x·MO, minus the adsorbate lost, ad0 − ad1. -/
theorem gain_eq_oxygen_uptake_sub_adsorbate_loss (Nm r n x MM MO ad0 ad1 w0 w1 : ℝ) (hNm : 0 < Nm) (hr : 0 < r) (hn : 0 < n) (hx : 0 < x)
    (hMM : 0 < MM) (hMO : 0 < MO) (had0 : 0 < ad0) (had1 : 0 < ad1)
    (ew0 : w0 = Nm * MM + r * (MM + x * MO) + ad0)
    (ew1 : w1 = (Nm - n) * MM + (r + n) * (MM + x * MO) + ad1) :
    w1 - w0 = n * x * MO - (ad0 - ad1) := by
  subst ew1 ew0
  ring

/-- The net mass loss over a steady cycle equals the mass of the etched metal, n·MM, whatever the residual oxide and the adsorbed mass. -/
theorem net_loss_eq_mass_of_etched_metal (Nm r n x MM MO ad0 w0 w2 : ℝ) (hNm : 0 < Nm) (hr : 0 < r) (hn : 0 < n) (hx : 0 < x)
    (hMM : 0 < MM) (hMO : 0 < MO) (had0 : 0 < ad0)
    (ew0 : w0 = Nm * MM + r * (MM + x * MO) + ad0)
    (ew2 : w2 = (Nm - n) * MM + r * (MM + x * MO) + ad0) :
    w0 - w2 = n * MM := by
  subst ew2 ew0
  ring

/-- If the adsorbed mass is the same before and after oxidation, the apparent stoichiometry equals the true x. -/
theorem apparent_stoichiometry_eq_true_of_unchanged_adsorbate (Nm r n x MM MO ad0 : ℝ) (hNm : 0 < Nm) (hr : 0 < r) (hn : 0 < n) (hx : 0 < x)
    (hMM : 0 < MM) (hMO : 0 < MO) (had0 : 0 < ad0)
    (hne : Nm * MM + r * (MM + x * MO) + ad0 - ((Nm - n) * MM + r * (MM + x * MO) + ad0) ≠ 0) :
    MM / MO * ((Nm - n) * MM + (r + n) * (MM + x * MO) + ad0 - (Nm * MM + r * (MM + x * MO) + ad0)) / (Nm * MM + r * (MM + x * MO) + ad0 - ((Nm - n) * MM + r * (MM + x * MO) + ad0)) = x := by
  grind

/-- The apparent stoichiometry equals x minus MM/MO times the adsorbate lost on oxidation divided by the etched metal mass n·MM. -/
theorem apparent_stoichiometry_eq_true_sub_adsorbate_correction (Nm r n x MM MO ad0 ad1 w0 w1 w2 ratio : ℝ) (hNm : 0 < Nm) (hr : 0 < r) (hn : 0 < n)
    (hx : 0 < x) (hMM : 0 < MM) (hMO : 0 < MO) (had0 : 0 < ad0) (had1 : 0 < ad1)
    (hne : w0 - w2 ≠ 0) (ew0 : w0 = Nm * MM + r * (MM + x * MO) + ad0)
    (ew1 : w1 = (Nm - n) * MM + (r + n) * (MM + x * MO) + ad1)
    (ew2 : w2 = (Nm - n) * MM + r * (MM + x * MO) + ad0)
    (eratio : ratio = MM / MO * (w1 - w0) / (w0 - w2)) :
    ratio = x - MM / MO * (ad0 - ad1) / (n * MM) := by
  subst eratio ew2 ew1 ew0
  grind

/-- The derivative of the apparent stoichiometry with respect to ad0, the adsorbed mass at the start and end of the cycle, is −1/(n·MO), with ad1 and all other parameters held fixed. -/
theorem deriv_apparent_stoichiometry_wrt_initial_adsorbate (Nm r n x MM MO ad0 ad1 : ℝ) (hNm : 0 < Nm) (hr : 0 < r) (hn : 0 < n) (hx : 0 < x)
    (hMM : 0 < MM) (hMO : 0 < MO) (had0 : 0 < ad0) (had1 : 0 < ad1)
    (hne : Nm * MM + r * (MM + x * MO) + ad0 - ((Nm - n) * MM + r * (MM + x * MO) + ad0) ≠ 0) :
    deriv (fun ad0 ↦ MM / MO * ((Nm - n) * MM + (r + n) * (MM + x * MO) + ad1 - (Nm * MM + r * (MM + x * MO) + ad0)) / (Nm * MM + r * (MM + x * MO) + ad0 - ((Nm - n) * MM + r * (MM + x * MO) + ad0))) ad0 = (-1) / (n * MO) := by
  have hder : HasDerivAt (fun ad0 ↦ MM / MO * ((Nm - n) * MM + (r + n) * (MM + x * MO) + ad1 - (Nm * MM + r * (MM + x * MO) + ad0)) / (Nm * MM + r * (MM + x * MO) + ad0 - ((Nm - n) * MM + r * (MM + x * MO) + ad0))) _ ad0 :=
    ((((hasDerivAt_id' _).const_add (Nm * MM + r * (MM + x * MO))).const_sub ((Nm - n) * MM + (r + n) * (MM + x * MO) + ad1)).const_mul (MM / MO)).fun_div (((hasDerivAt_id' _).const_add (Nm * MM + r * (MM + x * MO))).fun_sub ((hasDerivAt_id' _).const_add ((Nm - n) * MM + r * (MM + x * MO)))) hne
  rw [hder.deriv]
  grind

/-- If the adsorbate lost on oxidation consists of dsg ligands of mass ML, the apparent stoichiometry lies below x by ML/MO times the number of ligands stripped per metal atom etched. -/
theorem apparent_stoichiometry_of_ligand_stripping (Nm r n x MM MO ML ad1 dsg : ℝ) (hNm : 0 < Nm) (hr : 0 < r) (hn : 0 < n) (hx : 0 < x)
    (hMM : 0 < MM) (hMO : 0 < MO) (hML : 0 < ML) (had1 : 0 < ad1) (hdsg : 0 < dsg)
    (hne : Nm * MM + r * (MM + x * MO) + (ad1 + ML * dsg) - ((Nm - n) * MM + r * (MM + x * MO) + (ad1 + ML * dsg)) ≠ 0) :
    MM / MO * ((Nm - n) * MM + (r + n) * (MM + x * MO) + ad1 - (Nm * MM + r * (MM + x * MO) + (ad1 + ML * dsg))) / (Nm * MM + r * (MM + x * MO) + (ad1 + ML * dsg) - ((Nm - n) * MM + r * (MM + x * MO) + (ad1 + ML * dsg))) = x - ML / MO * dsg / n := by
  grind

/-- Raising x by dl and the adsorbate loss by dl·(MO/MM)·D, where D is the net loss, gives the same gain on oxidation. -/
theorem gain_unchanged_by_joint_shift_of_stoichiometry_and_adsorbate_loss (Nm r n x MM MO ad0 ad1 dl w0 w1 w2 : ℝ) (hNm : 0 < Nm) (hr : 0 < r) (hn : 0 < n)
    (hx : 0 < x) (hMM : 0 < MM) (hMO : 0 < MO) (had0 : 0 < ad0) (had1 : 0 < ad1)
    (hdl : 0 < dl) (ew0 : w0 = Nm * MM + r * (MM + x * MO) + ad0)
    (ew1 : w1 = (Nm - n) * MM + (r + n) * (MM + x * MO) + ad1)
    (ew2 : w2 = (Nm - n) * MM + r * (MM + x * MO) + ad0) :
    n * (x + dl) * MO - (ad0 - ad1 + dl * MO / MM * (w0 - w2)) = w1 - w0 := by
  subst ew2 ew1 ew0
  field_simp
  ring

/-- For two cycles whose net losses differ by Db, the slope estimate (MM/MO)·(Gb − Ga)/Db of the stoichiometry equals x minus (MM/MO)·(Ab − Aa)/Db. -/
theorem slope_estimate_eq_true_sub_adsorbate_correction (x MM MO Da Db Aa Ab Ga Gb : ℝ) (hx : 0 < x) (hMM : 0 < MM) (hMO : 0 < MO) (hDa : 0 < Da)
    (hDb : 0 < Db) (hAa : 0 < Aa) (hAb : 0 < Ab) (eGa : Ga = x * MO / MM * Da - Aa)
    (eGb : Gb = x * MO / MM * (Da + Db) - Ab) :
    MM / MO * (Gb - Ga) / Db = x - MM / MO * (Ab - Aa) / Db := by
  subst eGb eGa
  field_simp
  ring

/-- If both cycles have the same adsorbate loss Aa, the straight line through their two points of gain against net loss has the value −Aa at zero net loss. -/
theorem intercept_eq_neg_adsorbate_loss_of_equal_adsorbate_loss (x MM MO Da Db Aa : ℝ) (hx : 0 < x) (hMM : 0 < MM) (hMO : 0 < MO) (hDa : 0 < Da)
    (hDb : 0 < Db) (hAa : 0 < Aa) :
    x * MO / MM * Da - Aa - Da * (x * MO / MM * (Da + Db) - Aa - (x * MO / MM * Da - Aa)) / Db = -Aa := by
  field_simp
  ring

/-- If the adsorbate loss in the two cycles is proportional to the net loss, the slope estimate of the stoichiometry equals the apparent stoichiometry (MM/MO)·Ga/Da of the first cycle. -/
theorem slope_estimate_eq_apparent_of_proportional_adsorbate_loss (x MM MO Da Db Aa Ga : ℝ) (hx : 0 < x) (hMM : 0 < MM) (hMO : 0 < MO) (hDa : 0 < Da)
    (hDb : 0 < Db) (hAa : 0 < Aa) (eGa : Ga = x * MO / MM * Da - Aa) :
    MM / MO * (x * MO / MM * (Da + Db) - Aa * (Da + Db) / Da - (x * MO / MM * Da - Aa)) / Db = MM / MO * Ga / Da := by
  subst eGa
  field_simp
  ring

end OxideStoichiometryFromTwoMicrobalanceMass
